import Mathlib

/-!
# Elastic energy of a ball-grid array joint in series with its assembly

A corner joint of a ball-grid array has height hs, area As and shear modulus Gs, and carries a uniform shear stress tau. It acts in series with a linear elastic assembly of stiffness ks (force per displacement), so both carry the force tau·As. All five quantities are positive. The combined modulus Kq is defined by 1/Kq = 1/Gs + As/(ks·hs), and phq is the ratio Kq·As/(ks·hs).

Energies are counted per joint volume As·hs. The elastic energy of the joint is then tau²/(2·Gs), and that of the assembly is (tau·As)²/(2·ks·As·hs). When the stress relaxes at fixed thermal mismatch between board and package, the elastic energy released becomes creep work in the joint. The theorems are algebraic identities for the stored energy at a given stress.
-/

open Real

namespace ElasticEnergyOfABallGrid

/-- Per joint volume, the elastic energies of the joint and the assembly add up to tau²/(2·Kq), where Kq is the combined modulus. -/
theorem joint_plus_assembly_energy_eq_combined_modulus_energy (tau Gs ks As hs Kq : ℝ) (htau : 0 < tau) (hGs : 0 < Gs) (hks : 0 < ks) (hAs : 0 < As)
    (hhs : 0 < hs) (eKq : Kq = 1 / (1 / Gs + As / (ks * hs))) :
    tau ^ 2 / (2 * Gs) + (tau * As) ^ 2 / (2 * ks * As * hs) = tau ^ 2 / (2 * Kq) := by
  subst eKq
  field_simp

/-- Per joint volume, the elastic energy of the assembly is the fraction phq = Kq·As/(ks·hs) of the total elastic energy tau²/(2·Kq). -/
theorem assembly_energy_eq_fraction_of_total_energy (tau Gs ks As hs Kq phq : ℝ) (htau : 0 < tau) (hGs : 0 < Gs) (hks : 0 < ks)
    (hAs : 0 < As) (hhs : 0 < hs) (eKq : Kq = 1 / (1 / Gs + As / (ks * hs)))
    (ephq : phq = Kq * As / (ks * hs)) :
    (tau * As) ^ 2 / (2 * ks * As * hs) = phq * tau ^ 2 / (2 * Kq) := by
  subst ephq eKq
  field_simp

end ElasticEnergyOfABallGrid
